import Mathlib

/-!
# Thermal signal-to-noise ratio of a DRAM read

A DRAM cell with storage capacitance cs is read by connecting it through a switch to an isolated bitline of capacitance cb, precharged to half the supply voltage. The capacitances are constant, and the switches are linear resistances with Johnson noise. All voltages settle in each step. kt is the Boltzmann constant times the temperature, cr the series capacitance of cs and cb, and x the ratio cb/cs.

The read power ratio is the squared mean bitline deviation from half the supply voltage, divided by the noise variance. At fixed cs, supply voltage and temperature it is proportional to x/(1 + x)² for thermal noise alone. An amplifier that adds an independent input variance w, not dependent on cb, changes this to x/((1 + x)²(1 + a·x)), with a = w·cs/kt. xo is the value of x at which this second expression is greatest.
-/

open Real

namespace ThermalSignalToNoiseRatioOf

/-- The contributions of the total charge and of the voltage difference to the bitline voltage variance after charge sharing add up to kt/cb. -/
theorem bitline_variance_after_charge_sharing (cs cb kt cr : ℝ) (hcs : 0 < cs) (hcb : 0 < cb) (hkt : 0 < kt)
    (ecr : cr = cs * cb / (cs + cb)) :
    (kt * (cs + cb) + cs ^ 2 * kt / cr) / (cs + cb) ^ 2 = kt / cb := by
  subst ecr
  field_simp
  ring

/-- The derivative of the power ratio factor x/(1 + x)² with respect to the capacitance ratio x is (1 - x)/(1 + x)³. -/
theorem deriv_power_ratio_factor (x : ℝ) (hx : 0 < x) :
    deriv (fun x ↦ x / (1 + x) ^ 2) x = (1 - x) / (1 + x) ^ 3 := by
  have hder : HasDerivAt (fun x ↦ x / (1 + x) ^ 2) _ x :=
    (hasDerivAt_id' _).fun_div (((hasDerivAt_id' _).const_add 1).fun_pow 2) (by positivity)
  rw [hder.deriv]
  field_simp
  ring

/-- The power ratio factor x/(1 + x)² differs from 1/4 by (1 - x)²/(4(1 + x)²). -/
theorem quarter_sub_power_ratio_factor (x : ℝ) (hx : 0 < x) :
    1 / 4 - x / (1 + x) ^ 2 = (1 - x) ^ 2 / (4 * (1 + x) ^ 2) := by
  field_simp
  ring

/-- With amplifier noise, the logarithmic derivative of the power ratio factor with respect to the capacitance ratio x is (1 - x - 2a·x²)/(x(1 + x)(1 + a·x)). -/
theorem log_deriv_power_ratio_factor_with_amplifier_noise (x a : ℝ) (hx : 0 < x) (ha : 0 < a) :
    deriv (fun x ↦ log (x / ((1 + x) ^ 2 * (1 + a * x)))) x = (1 - x - 2 * a * x ^ 2) / (x * (1 + x) * (1 + a * x)) := by
  have hder : HasDerivAt (fun x ↦ log (x / ((1 + x) ^ 2 * (1 + a * x)))) _ x :=
    ((hasDerivAt_id' _).fun_div ((((hasDerivAt_id' _).const_add 1).fun_pow 2).fun_mul (((hasDerivAt_id' _).const_mul a).const_add 1)) (by positivity)).log (by positivity)
  rw [hder.deriv]
  field_simp
  ring

/-- The capacitance ratio xo = 2/(1 + √(1 + 8a)) satisfies the quadratic equation 2a·xo² = 1 - xo. -/
theorem optimal_capacitance_ratio_satisfies_quadratic (a xo : ℝ) (ha : 0 < a) (exo : xo = 2 / (1 + √(1 + 8 * a))) :
    2 * a * xo ^ 2 = 1 - xo := by
  subst exo
  grind

end ThermalSignalToNoiseRatioOf
